import Mathlib

/-!
# Absorption factor for X-rays generated below a flat surface

Characteristic X-rays are generated in a homogeneous half-space and leave through its flat surface along straight lines towards a small detector. Attenuation follows the Beer–Lambert law, and secondary fluorescence is neglected. The intensity generated per unit mass depth u (density times depth) is taken as A·(exp(−sg·u) − exp(−b·sg·u)), with a constant A. Here sg is an inverse mass depth, hs is a positive pure number, and b = 1 + 1/hs. The variable x is the mass absorption coefficient divided by sg·sin ψ, where ψ is the take-off angle measured from the surface. The absorption factor f = b/((1 + x)·(b + x)) is the ratio of the emerging intensity to the intensity without absorption.
-/

open Real

namespace AbsorptionFactorForXRaysGenerated

/-- With b = 1 + 1/hs, the absorption factor b/((1 + x)(b + x)) equals (1 + hs)/((1 + x)(1 + hs(1 + x))). -/
theorem absorption_factor_in_terms_of_hs (x hs : ℝ) (hx : 0 < x) (hhs : 0 < hs) :
    (1 + 1 / hs) / ((1 + x) * (1 + 1 / hs + x)) = (1 + hs) / ((1 + x) * (1 + hs * (1 + x))) := by
  field_simp
  ring

/-- With b = 1 + 1/hs, the expression (1 + 1/b)/sg for the mean mass depth of generation equals (1 + 2hs)/(sg(1 + hs)). -/
theorem mean_mass_depth_in_terms_of_hs (sg hs : ℝ) (hsg : 0 < sg) (hhs : 0 < hs) :
    (1 + 1 / (1 + 1 / hs)) / sg = (1 + 2 * hs) / (sg * (1 + hs)) := by
  field_simp
  ring

/-- The derivative of the absorption factor with respect to x at x = 0 is −(1 + 1/b). -/
theorem deriv_absorption_factor_at_zero (b : ℝ) (hb : 0 < b) (hne : (1 + 0) * (b + 0) ≠ 0) :
    deriv (fun x ↦ b / ((1 + x) * (b + x))) 0 = -(1 + 1 / b) := by
  have hder : HasDerivAt (fun x ↦ b / ((1 + x) * (b + x))) _ 0 :=
    (hasDerivAt_const _ b).fun_div (((hasDerivAt_id' _).const_add 1).fun_mul ((hasDerivAt_id' _).const_add b)) (by positivity)
  rw [hder.deriv]
  field_simp
  ring

/-- The negative of the logarithmic slope d ln f/d ln x of the absorption factor f equals x/(1 + x) + x/(b + x). -/
theorem neg_log_log_slope_of_absorption_factor (x b : ℝ) (hx : 0 < x) (hb : 0 < b) :
    (-x) * deriv (fun x ↦ log (b / ((1 + x) * (b + x)))) x = x / (1 + x) + x / (b + x) := by
  have hder : HasDerivAt (fun x ↦ log (b / ((1 + x) * (b + x)))) _ x :=
    ((hasDerivAt_const _ b).fun_div (((hasDerivAt_id' _).const_add 1).fun_mul ((hasDerivAt_id' _).const_add b)) (by positivity)).log (by positivity)
  rw [hder.deriv]
  field_simp
  ring

/-- At x = √b, the absorption factor equals √b/(1 + √b)². -/
theorem absorption_factor_at_sqrt_b (b : ℝ) (hb : 0 < b) :
    b / ((1 + √b) * (b + √b)) = √b / (1 + √b) ^ 2 := by
  grind

end AbsorptionFactorForXRaysGenerated
